import Mathlib

/-!
# Combining the mass-velocity and spin-orbit terms in the fine structure of hydrogenic ions

One electron (g = 2) moves around a fixed point nucleus of charge Z. In Hartree atomic units, with fine-structure constant α and principal quantum number n, the first-order shift from the Pauli terms is −(α²Z⁴/(2n³))·[B − 3/(4n)]. The symbol l is the orbital quantum number, physically an integer l ≥ 1 here; the theorems allow any real l > 0. For these states the Darwin term vanishes, and B = 1/(l + 1/2) − ⟨L·S⟩/(l(l + 1/2)(l + 1)) is taken as given. The first term is the mass-velocity contribution. The second is the spin-orbit contribution, from ⟨1/r³⟩ = Z³/(n³l(l + 1/2)(l + 1)). The spin-orbit expectation value ⟨L·S⟩ is l/2 for total angular momentum j = l + 1/2 and −(l + 1)/2 for j = l − 1/2. The theorems simplify B in these two cases.
-/

open Real

namespace CombiningTheMassVelocityAndSpin

/-- For l > 0 and j = l + 1/2, where ⟨L·S⟩ = l/2, the mass-velocity and spin-orbit contributions to B add up to 1/(l + 1), which is 1/(j + 1/2). -/
theorem mass_velocity_and_spin_orbit_sum_for_j_eq_l_plus_half (l : ℝ) (hl : 0 < l) :
    1 / (l + 1 / 2) - l / 2 / (l * (l + 1 / 2) * (l + 1)) = 1 / (l + 1) := by
  field_simp
  ring

/-- For l > 0 and j = l − 1/2, where ⟨L·S⟩ = −(l + 1)/2, the mass-velocity and spin-orbit contributions to B add up to 1/l, which is 1/(j + 1/2). -/
theorem mass_velocity_and_spin_orbit_sum_for_j_eq_l_minus_half (l : ℝ) (hl : 0 < l) :
    1 / (l + 1 / 2) + (l + 1) / 2 / (l * (l + 1 / 2) * (l + 1)) = 1 / l := by
  field_simp

end CombiningTheMassVelocityAndSpin
